import Mathlib

/-!
# Electron trapping and apparent carrier lifetime in p-type silicon

In uniformly lit p-type silicon, traps of density N exchange electrons with the conduction band alone. The dark hole density far exceeds the excess; dopant charge, mobilities and tr are constant. Dark electrons are neglected except in the second theorem, where y is their density.

x is the density of free excess electrons, nts that of trapped electrons in the steady state, and w = N·tt/tg. tr is a free electron's recombination lifetime, tt its mean time before capture when all traps are empty, tg a trapped electron's mean time before emission. m and k are the electron and hole mobilities, b = k/(m + k). z is the trapped-electron density in the third theorem, b·N in the fifth, b in the last.

With the light off and few traps filled, the densities decay as exp(−t/θ), where θ² − Ss·θ + tr·tg = 0. Ss is the sum of both time constants θ.
-/

open Real

namespace ElectronTrappingAndApparentCarrierLifetime

/-- At the trapped-electron density nts = N·x/(x + N·tt/tg), the rate of capture into the traps equals the rate of emission from them. -/
theorem capture_rate_eq_emission_rate_at_steady_filling (x N tt tg nts : ℝ) (hx : 0 < x) (hN : 0 < N) (htt : 0 < tt) (htg : 0 < tg)
    (ents : nts = N * x / (x + N * tt / tg)) :
    x * (1 - nts / N) / tt = nts / tg := by
  subst ents
  field_simp
  ring

/-- With dark electrons included, the filled fraction of the traps under light exceeds its dark value y/(y + w) by x·w/((y + w)·(x + y + w)). -/
theorem filled_trap_fraction_increase_over_dark_value (x y w : ℝ) (hx : 0 < x) (hy : 0 < y) (hw : 0 < w) :
    (x + y) / (x + y + w) - y / (y + w) = x * w / ((y + w) * (x + y + w)) := by
  field_simp
  ring

/-- With x excess electrons and x + z excess holes per volume, the excess conductivity divided by the elementary charge and by the sum of the mobilities is x + b·z. -/
theorem apparent_density_eq_free_plus_weighted_trapped (x z m k : ℝ) (hx : 0 < x) (hz : 0 < z) (hm : 0 < m) (hk : 0 < k) :
    (m * x + k * (x + z)) / (m + k) = x + k / (m + k) * z := by
  field_simp
  ring

/-- The apparent density x + b·nts divided by the steady generation rate x/tr gives the apparent lifetime tr·(1 + b·N/(x + N·tt/tg)). -/
theorem apparent_lifetime_with_trapping (x N tt tg tr m k nts : ℝ) (hx : 0 < x) (hN : 0 < N) (htt : 0 < tt) (htg : 0 < tg)
    (htr : 0 < tr) (hm : 0 < m) (hk : 0 < k) (ents : nts = N * x / (x + N * tt / tg)) :
    (x + k / (m + k) * nts) / (x / tr) = tr * (1 + k / (m + k) * N / (x + N * tt / tg)) := by
  subst ents
  field_simp

/-- The derivative of the apparent density x + z·x/(x + w) with respect to the free excess electron density x is 1 + z·w/(x + w)². -/
theorem deriv_apparent_density_wrt_free_density (x z w : ℝ) (hx : 0 < x) (hz : 0 < z) (hw : 0 < w) :
    deriv (fun x ↦ x + z * x / (x + w)) x = 1 + z * w / (x + w) ^ 2 := by
  have hder : HasDerivAt (fun x ↦ x + z * x / (x + w)) _ x :=
    (hasDerivAt_id' _).fun_add (((hasDerivAt_id' _).const_mul z).fun_div ((hasDerivAt_id' _).add_const w) (by positivity))
  rw [hder.deriv]
  ring

/-- At θ = tr, the quadratic θ² − Ss·θ + tr·tg for the decay time constants has the value −tr²·tg/tt. -/
theorem decay_time_quadratic_at_recombination_lifetime (tt tg tr Ss : ℝ) (htt : 0 < tt) (htg : 0 < tg) (htr : 0 < tr)
    (eSs : Ss = tr + tg + tr * tg / tt) :
    tr ^ 2 - Ss * tr + tr * tg = (-tr ^ 2) * tg / tt := by
  subst eSs
  ring

/-- At θ = tg, the quadratic θ² − Ss·θ + tr·tg for the decay time constants has the value −tr·tg²/tt. -/
theorem decay_time_quadratic_at_emission_time (tt tg tr Ss : ℝ) (htt : 0 < tt) (htg : 0 < tg) (htr : 0 < tr)
    (eSs : Ss = tr + tg + tr * tg / tt) :
    tg ^ 2 - Ss * tg + tr * tg = (-tr) * tg ^ 2 / tt := by
  subst eSs
  ring

/-- The sum Ss of the two decay time constants minus the low-density plateau tr·(1 + z·tg/tt) of the apparent lifetime is tg + (1 − z)·tr·tg/tt. -/
theorem decay_time_sum_minus_apparent_lifetime_plateau (z tt tg tr Ss : ℝ) (hz : 0 < z) (htt : 0 < tt) (htg : 0 < tg) (htr : 0 < tr)
    (eSs : Ss = tr + tg + tr * tg / tt) :
    Ss - tr * (1 + z * tg / tt) = tg + (1 - z) * tr * tg / tt := by
  subst eSs
  ring

end ElectronTrappingAndApparentCarrierLifetime
